import Mathlib

/-!
# Strains in a film on a rigid substrate after grain growth

An elastically isotropic film lies on a rigid substrate and has a free top surface. Grain growth removes grain boundaries, and their excess volume is lost. The boundary normals are distributed isotropically, so the stress-free linear strain is −t/3 along every axis. The film was free of stress before the growth, stays elastic and forms no voids. The substrate holds the in-plane dimensions fixed, which puts the film under the equal biaxial tension y/(1 − nu) · t/3. Strains are small, and elongation is positive.

Here t is the volume fraction released by the vanished boundaries, y is Young's modulus and nu is Poisson's ratio. For a cube, a is the initial edge length and s is the change in length of each edge.
-/

open Real

namespace StrainsInAFilmOnA

/-- When all edges of a cube of edge a change by the same length s, the ratio of its volume to the initial volume has the derivative 3/a with respect to s at s = 0. -/
theorem deriv_relative_cube_volume_eq_three_div_edge (a : ℝ) (ha : 0 < a) :
    deriv (fun s ↦ (a + s) ^ 3 / a ^ 3) 0 = 3 / a := by
  have hder : HasDerivAt (fun s ↦ (a + s) ^ 3 / a ^ 3) _ 0 :=
    (((hasDerivAt_id' _).const_add a).fun_pow 3).div_const (a ^ 3)
  rw [hder.deriv]
  field_simp
  ring

/-- The stress-free strain −t/3 and the lateral contraction under the biaxial tension add up to the thickness strain −(t/3)(1 + nu)/(1 − nu). -/
theorem thickness_strain_from_boundary_loss_and_lateral_contraction (t y nu : ℝ) (ht : 0 < t) (hy : 0 < y) (hnu : 0 < nu) (hne : 1 - nu ≠ 0) :
    (-t) / 3 - 2 * nu / y * (y / (1 - nu) * t / 3) = (-t) / 3 * (1 + nu) / (1 - nu) := by
  field_simp
  ring

/-- The volume change −t from the lost boundaries and the elastic dilation under the biaxial tension add up to −(t/3)(1 + nu)/(1 − nu), which is the thickness strain. -/
theorem volume_balance_eq_thickness_strain (t nu : ℝ) (ht : 0 < t) (hnu : 0 < nu) (hne : 1 - nu ≠ 0) :
    (-t) + 2 * (1 - 2 * nu) / (1 - nu) * t / 3 = (-t) / 3 * (1 + nu) / (1 - nu) := by
  field_simp
  ring

end StrainsInAFilmOnA
